import Mathlib

/-!
# Competing E and 1/E breakdown channels of a gate oxide: the quadratic behind the crossover fields

A gate oxide is held at constant temperature in a uniform, constant field of magnitude E > 0. Two independent channels can break it down. Acting alone, the E channel gives the lifetime t_E and the 1/E channel the lifetime t_I. The assumed laws are ln(t_E/t₀) = a − γE and ln(t_I/t₀) = b + G/E, with t₀ = 1 s and field-independent constants a, b, γ > 0 and G > 0. With Δ = a − b, they give ln(t_E/t_I) = Δ − γE − G/E, which vanishes where the lifetimes cross. Write Q(E) = γE² − ΔE + G.

In the theorems, x is the field E, g is the inverse field γ, Gs is the field constant G, and Ds is the difference Δ = a − b.
-/

open Real

namespace CompetingEAndEBreakdownChannels

/-- For a positive field E, the expression Δ − γE − G/E for the logarithm of the lifetime ratio t_E/t_I equals −Q(E)/E, where Q(E) = γE² − ΔE + G. -/
theorem log_lifetime_ratio_eq_neg_quadratic_div_field (x g Gs Ds : ℝ) (hx : 0 < x) (hg : 0 < g) (hGs : 0 < Gs) :
    Ds - g * x - Gs / x = (-(g * x ^ 2 - Ds * x + Gs)) / x := by
  field_simp
  ring

/-- The quadratic Q(E) = γE² − ΔE + G equals the completed square γ(E − Δ/(2γ))² − (Δ² − 4γG)/(4γ). -/
theorem crossover_quadratic_completed_square (x g Gs Ds : ℝ) (hx : 0 < x) (hg : 0 < g) (hGs : 0 < Gs) :
    g * (x - Ds / (2 * g)) ^ 2 - (Ds ^ 2 - 4 * g * Gs) / (4 * g) = g * x ^ 2 - Ds * x + Gs := by
  field_simp
  ring

end CompetingEAndEBreakdownChannels
